import Mathlib

/-!
# Etch yield and ion flux at fixed ion power

A flat SiO₂ film is etched by singly charged CF₃⁺ ions at normal incidence. All ions have the same kinetic energy q·En, where q is the elementary charge and En is the kinetic energy divided by q, in volts. Et is the threshold value of En for etching.

The yield is the mean number of SiO₂ formula units removed per ion. It is modelled as Ay·(√En − √Et) for En ≥ Et and as zero below Et. The coefficient Ay, in V^(−1/2), does not depend on En.

Pw is the kinetic power that the ions bring to unit area, and it is held fixed while En varies. The ion flux, the number of ions per unit area and time, is then Pw/(q·En).
-/

open Real

namespace EtchYieldAndIonFluxAt

/-- For En ≠ Et, En times the derivative of the yield expression Ay·(√En − √Et) with respect to En equals this expression times √En / (2·(√En − √Et)). -/
theorem energy_per_charge_mul_deriv_yield (En Et Ay : ℝ) (hEn : 0 < En) (hEt : 0 < Et) (hAy : 0 < Ay) (hne : 2 * (√En - √Et) ≠ 0) :
    En * deriv (fun En ↦ Ay * (√En - √Et)) En = Ay * (√En - √Et) * √En / (2 * (√En - √Et)) := by
  have hder : HasDerivAt (fun En ↦ Ay * (√En - √Et)) _ En :=
    (((hasDerivAt_id' _).sqrt (by positivity)).sub_const (√Et)).const_mul Ay
  rw [hder.deriv]
  grind

/-- At fixed power per area, the derivative of the ion flux Pw/(q·En) with respect to En, multiplied by En and divided by the flux, equals −1. -/
theorem flux_relative_slope_eq_neg_one (En Pw q : ℝ) (hEn : 0 < En) (hPw : 0 < Pw) (hq : 0 < q) :
    En * deriv (fun En ↦ Pw / (q * En)) En / (Pw / (q * En)) = -1 := by
  have hder : HasDerivAt (fun En ↦ Pw / (q * En)) _ En :=
    (hasDerivAt_const _ Pw).fun_div ((hasDerivAt_id' _).const_mul q) (by positivity)
  rw [hder.deriv]
  field_simp
  ring

/-- The linear function Ay·En/(4·√Et) minus the yield expression Ay·(√En − √Et) equals Ay·(√En − 2·√Et)²/(4·√Et). -/
theorem line_sub_yield_eq_square_term (En Et Ay : ℝ) (hEn : 0 < En) (hEt : 0 < Et) (hAy : 0 < Ay) :
    Ay * En / (4 * √Et) - Ay * (√En - √Et) = Ay * (√En - 2 * √Et) ^ 2 / (4 * √Et) := by
  grind

end EtchYieldAndIonFluxAt
